import Mathlib

/-!
# Born's identity for the elastic constants of the diamond lattice

A crystal has the diamond structure with cube edge a, a stress-free reference state and harmonic forces between nearest neighbours only. By symmetry, the stiffness matrix of the bond along (1,1,1), which is minus the force-constant matrix between its two atoms, has equal diagonal elements al (α) and equal off-diagonal elements be (β) in the cube axes. C11, C12 and C44 are the cubic elastic constants. For long waves, with the two sublattices free to shift against each other, they are

C11 = α/a, C12 = (2β − α)/a, C44 = (α² − β²)/(αa).

The theorems take these expressions as hypotheses, together with α > 0, β > 0 and a > 0, and prove algebraic consequences. The ratio ζ = β/α is the internal-strain parameter, which measures the relative shift of the sublattices under shear.
-/

open Real

namespace BornSIdentityForTheElastic

/-- The square of C11 + C12 equals 4β²/a². -/
theorem c11_add_c12_squared (al be a C11 C12 : ℝ) (hal : 0 < al) (hbe : 0 < be) (ha : 0 < a) (eC11 : C11 = al / a)
    (eC12 : C12 = (2 * be - al) / a) :
    (C11 + C12) ^ 2 = 4 * be ^ 2 / a ^ 2 := by
  subst eC12 eC11
  ring

/-- The elastic constants of the nearest-neighbour model satisfy Born's identity, 4·C11·(C11 − C44) = (C11 + C12)². -/
theorem born_identity (al be a C11 C12 C44 : ℝ) (hal : 0 < al) (hbe : 0 < be) (ha : 0 < a)
    (eC11 : C11 = al / a) (eC12 : C12 = (2 * be - al) / a)
    (eC44 : C44 = (al ^ 2 - be ^ 2) / (al * a)) :
    4 * C11 * (C11 - C44) = (C11 + C12) ^ 2 := by
  subst eC44 eC12 eC11
  field_simp
  ring

/-- The ratio (C11 + C12)/(2·C11) equals the internal-strain parameter ζ = β/α. -/
theorem internal_strain_parameter_from_c11_c12 (al be a C11 C12 : ℝ) (hal : 0 < al) (hbe : 0 < be) (ha : 0 < a) (eC11 : C11 = al / a)
    (eC12 : C12 = (2 * be - al) / a) :
    (C11 + C12) / (2 * C11) = be / al := by
  subst eC12 eC11
  field_simp
  ring

/-- The ratio (C11 − C44)/C11 equals the square of the internal-strain parameter ζ = β/α. -/
theorem internal_strain_parameter_squared_from_c11_c44 (al be a C11 C44 : ℝ) (hal : 0 < al) (hbe : 0 < be) (ha : 0 < a) (eC11 : C11 = al / a)
    (eC44 : C44 = (al ^ 2 - be ^ 2) / (al * a)) :
    (C11 - C44) / C11 = (be / al) ^ 2 := by
  subst eC44 eC11
  field_simp
  ring

/-- The difference C11 − C12 equals 2(α − β)/a. -/
theorem c11_sub_c12_from_bond_stiffness (al be a C11 C12 : ℝ) (hal : 0 < al) (hbe : 0 < be) (ha : 0 < a) (eC11 : C11 = al / a)
    (eC12 : C12 = (2 * be - al) / a) :
    C11 - C12 = 2 * (al - be) / a := by
  subst eC12 eC11
  ring

/-- The combination C11 + 2·C12 equals (4β − α)/a. -/
theorem c11_add_two_c12_from_bond_stiffness (al be a C11 C12 : ℝ) (hal : 0 < al) (hbe : 0 < be) (ha : 0 < a) (eC11 : C11 = al / a)
    (eC12 : C12 = (2 * be - al) / a) :
    C11 + 2 * C12 = (4 * be - al) / a := by
  subst eC12 eC11
  ring

end BornSIdentityForTheElastic
